import Mathlib

/-!
# Series resistance in capacitance profiling: reported capacitance and the two branches of the apparent profile

A leakage-free Schottky contact of area A on an n-type semiconductor of permittivity ε obeys the depletion approximation: its capacitance is C = εA/W at depletion depth W. A constant resistance R_s lies in series. At angular frequency ω, a meter in parallel mode reports C_p = C/(1 + x²), where x = ωR_sC = L/W and L = ωR_sεA. Ignoring the resistance yields the apparent depth W_a = εA/C_p = W + L²/W and the apparent doping N_a = N(W)/(1 − x⁴), where N(W) is the true donor density at W. For W_a > 2L, define s = √(1 − 4L²/W_a²), so that L²/W_a² = (1 − s²)/4. Two true depths, W± = W_a(1 ± s)/2, share this apparent depth; on the branch W₋, x² = (1 − s²)/(1 − s)². The theorems are algebraic steps in x and s.
-/

open Real

namespace SeriesResistanceInCapacitanceProfilingReported

/-- For x > 0, the scaled reported capacitance ωR_sC_p = x/(1 + x²), subtracted from 1/2, leaves (1 − x)²/(2(1 + x²)). -/
theorem half_minus_scaled_reported_capacitance_eq_square_ratio (x : ℝ) (hx : 0 < x) :
    1 / 2 - x / (1 + x ^ 2) = (1 - x) ^ 2 / (2 * (1 + x ^ 2)) := by
  field_simp
  ring

/-- For s > 0, the depth W₊ = W_a(1 + s)/2 satisfies W₊ + L²/W₊ = W_a. Lengths are written in units of W_a, so that L² is (1 − s²)/4. -/
theorem deeper_root_reproduces_apparent_depth (s : ℝ) (hs : 0 < s) :
    (1 + s) / 2 + (1 - s ^ 2) / 4 / ((1 + s) / 2) = 1 := by
  field_simp
  ring

/-- On the branch W₋, where x² = (1 − s²)/(1 − s)², the ratio of apparent to true doping, 1/(1 − x⁴), equals −(1 − s)²/(4s), provided s > 0, s ≠ 1 and 1 − x⁴ ≠ 0. -/
theorem apparent_doping_ratio_on_shallower_branch (s : ℝ) (hs : 0 < s) (hne : 1 - ((1 - s ^ 2) / (1 - s) ^ 2) ^ 2 ≠ 0)
    (hne1 : (1 - s) ^ 2 ≠ 0) :
    1 / (1 - ((1 - s ^ 2) / (1 - s) ^ 2) ^ 2) = (-(1 - s) ^ 2) / (4 * s) := by
  grind

end SeriesResistanceInCapacitanceProfilingReported
